import Mathlib

/-!
# Decay of a circular adatom island by attachment and diffusion

A circular adatom island of radius r, such as Ag on Ag(111), shrinks at the centre of a circular terrace of radius Ro, without deposition or desorption. Its isotropic line tension is bs, the area per atom is Os, and ls = bs·Os/(k_B·T) is the capillary length at temperature T. Adatoms form a dilute, stationary gas with diffusion coefficient Dd; rho is the distance from the centre. The terrace boundary holds their density at n0, the equilibrium density of a straight step. The density in equilibrium with the island is n0·exp(ls/r) (Gibbs–Thomson relation). The net atom current Jc leaving the edge is 2π·r·kap times the difference between this equilibrium density and the actual density at the edge, with kap the attachment coefficient. In three readings, q1, q2, q3 are the island's areas at times w1, w2, w3.
-/

open Real

namespace DecayOfACircularAdatomIsland

/-- The area per atom times the ratio of the r-derivatives of the edge energy 2π·r·bs and the island area π·r² equals Os·bs/r. This is the edge's contribution to the chemical potential. -/
theorem edge_energy_per_added_atom (r bs Os : ℝ) (hr : 0 < r) (hbs : 0 < bs) (hOs : 0 < Os)
    (hne : deriv (fun r ↦ π * r ^ 2) r ≠ 0) :
    Os * deriv (fun r ↦ 2 * π * r * bs) r / deriv (fun r ↦ π * r ^ 2) r = Os * bs / r := by
  have hder1 : HasDerivAt (fun r ↦ 2 * π * r * bs) _ r :=
    ((hasDerivAt_id' _).const_mul (2 * π)).mul_const bs
  have hder2 : HasDerivAt (fun r ↦ π * r ^ 2) _ r :=
    ((hasDerivAt_id' _).fun_pow 2).const_mul π
  rw [hder1.deriv, hder2.deriv]
  field_simp
  ring

/-- For the adatom density n0 + Jc/(2π·Dd)·ln(Ro/rho), the outward diffusion current through a circle of any radius rho > 0 equals Jc. -/
theorem logarithmic_profile_carries_constant_current (rho Ro Dd n0 Jc : ℝ) (hrho : 0 < rho) (hRo : 0 < Ro) (hDd : 0 < Dd) (hn0 : 0 < n0)
    (hJc : 0 < Jc) :
    (-2) * π * rho * Dd * deriv (fun rho ↦ n0 + Jc / (2 * π * Dd) * log (Ro / rho)) rho = Jc := by
  have hder : HasDerivAt (fun rho ↦ n0 + Jc / (2 * π * Dd) * log (Ro / rho)) _ rho :=
    ((((hasDerivAt_const _ Ro).fun_div (hasDerivAt_id' _) (by positivity)).log (by positivity)).const_mul (Jc / (2 * π * Dd))).const_add n0
  rw [hder.deriv]
  field_simp
  ring

/-- The current 2π·ls·Dd·n0/((r·ln(Ro/r) + Dd/kap)·g), with g = (ls/r)/(exp(ls/r) − 1) and nonzero denominators, satisfies the attachment condition. It equals 2π·r·kap times the difference between n0·exp(ls/r) and the edge density of the logarithmic profile carrying that current. -/
theorem series_resistance_current_satisfies_attachment_condition (r Ro ls Dd n0 kap : ℝ) (hr : 0 < r) (hRo : 0 < Ro) (hls : 0 < ls) (hDd : 0 < Dd)
    (hn0 : 0 < n0) (hkap : 0 < kap)
    (hne : (r * log (Ro / r) + Dd / kap) * (ls / r / (exp (ls / r) - 1)) ≠ 0)
    (hne1 : exp (ls / r) - 1 ≠ 0) :
    2 * π * r * kap * (n0 * exp (ls / r) - n0 - 2 * π * ls * Dd * n0 / ((r * log (Ro / r) + Dd / kap) * (ls / r / (exp (ls / r) - 1))) * log (Ro / r) / (2 * π * Dd)) = 2 * π * ls * Dd * n0 / ((r * log (Ro / r) + Dd / kap) * (ls / r / (exp (ls / r) - 1))) := by
  grind

/-- For three readings with positive areas and times, the sum of the areas weighted by the cyclic time differences is minus the sum of the times weighted by the cyclic area differences. -/
theorem time_weighted_areas_eq_neg_area_weighted_times (q1 q2 q3 w1 w2 w3 : ℝ) (hq1 : 0 < q1) (hq2 : 0 < q2) (hq3 : 0 < q3) (hw1 : 0 < w1)
    (hw2 : 0 < w2) (hw3 : 0 < w3) :
    (w2 - w3) * q1 + (w3 - w1) * q2 + (w1 - w2) * q3 = -((q2 - q3) * w1 + (q3 - q1) * w2 + (q1 - q2) * w3) := by
  ring

/-- For H = (2π/3)·r³·(ln(Ro/r) + 1/3), the diffusion term of the integrated decay law at small curvature, Ro times the derivative of H with respect to Ro at fixed r equals 2π·r³/3. -/
theorem diffusion_term_sensitivity_to_terrace_radius (r Ro : ℝ) (hr : 0 < r) (hRo : 0 < Ro) :
    Ro * deriv (fun Ro ↦ 2 * π / 3 * r ^ 3 * (log (Ro / r) + 1 / 3)) Ro = 2 * π * r ^ 3 / 3 := by
  have hder : HasDerivAt (fun Ro ↦ 2 * π / 3 * r ^ 3 * (log (Ro / r) + 1 / 3)) _ Ro :=
    ((((hasDerivAt_id' _).div_const r).log (by positivity)).add_const (1 / 3)).const_mul (2 * π / 3 * r ^ 3)
  rw [hder.deriv]
  field_simp

end DecayOfACircularAdatomIsland
